import Mathlib

/-!
# Hydrogen ingress into an oxide transistor channel: film potential and reduced half-length

During an anneal, hydrogen diffuses from the source and drain contacts into the channel film of an oxide transistor, with diffusivity D. Each hydrogen atom becomes a singly ionised donor. Each slice of the channel is treated as a one-dimensional, fully depleted gate stack with donor density N, uniform across the film.

The coordinate y runs across the film from the gate-oxide interface (y = 0) to the far face (y = af), so af is the film thickness. Further, ef is the film's absolute permittivity, rho = qN is the space-charge density (q the elementary charge), and pb is the electrostatic potential at the far face.

Ls is the full channel length between the contacts, and th = ∫D dt is the thermal budget. The diffusion length is 2√th, and z = Ls/(4√th) is half the channel length divided by the diffusion length.
-/

open Real

namespace HydrogenIngressIntoAnOxideTransistor

/-- For positive rho, af, ef and pb, the potential ψ(y) = pb − rho·(af − y)²/(2·ef) has zero derivative with respect to y at y = af. That is, its normal electric field vanishes at the face of the film away from the gate. -/
theorem potential_slope_vanishes_at_far_face (rho af ef pb : ℝ) (hrho : 0 < rho) (haf : 0 < af) (hef : 0 < ef) (hpb : 0 < pb) :
    deriv (fun y ↦ pb - rho * (af - y) ^ 2 / (2 * ef)) af = 0 := by
  have hder : HasDerivAt (fun y ↦ pb - rho * (af - y) ^ 2 / (2 * ef)) _ af :=
    (((((hasDerivAt_id' _).const_sub af).fun_pow 2).const_mul rho).div_const (2 * ef)).const_sub pb
  rw [hder.deriv]
  ring

/-- At fixed channel length Ls > 0 and for th > 0, the derivative of the reduced half-length z = Ls/(4√th) with respect to the thermal budget th equals −z/(2·th). -/
theorem reduced_half_length_derivative_wrt_thermal_budget (th Ls : ℝ) (hth : 0 < th) (hLs : 0 < Ls) :
    deriv (fun th ↦ Ls / (4 * √th)) th = (-(Ls / (4 * √th))) / (2 * th) := by
  have hder : HasDerivAt (fun th ↦ Ls / (4 * √th)) _ th :=
    (hasDerivAt_const _ Ls).fun_div (((hasDerivAt_id' _).sqrt (by positivity)).const_mul 4) (by positivity)
  rw [hder.deriv]
  field_simp
  rw [Real.sq_sqrt (by positivity)]
  ring

end HydrogenIngressIntoAnOxideTransistor
